import Mathlib

/-!
# Salt diffusion and cation depletion between two metal electrodes

A dilute, neutral binary electrolyte at rest fills the gap 0 < x < L between a cathode at x = 0 and an anode at x = L. Only cations react at the electrodes, and the current is constant. The charge numbers are z (cations) and −a (anions), the diffusivities Dp and Dm, the fluxes along +x Np and Nm. With c the cation concentration, φ the potential in units of RT/F and i the signed current density along +x, g is ∂c/∂x, cphi is c ∂φ/∂x and u is i/(zF). The salt diffusivity is Dsym or D, and tsym is the cation transference number. At both electrodes D ∂c/∂x = q. For the Laplace variable s of time, kap is √(s/D). J is the current density divided by its limiting value.
-/

open Real

namespace SaltDiffusionAndCationDepletionBetween

/-- With the potential gradient given by cphi, the cation and anion fluxes weighted with their charge numbers add up to z u, the current density divided by F. -/
theorem current_density_from_ion_fluxes (Dp Dm z a u g cphi Nm Np : ℝ) (hDp : 0 < Dp) (hDm : 0 < Dm) (hz : 0 < z) (ha : 0 < a)
    (ecphi : cphi = (-(u + (Dp - Dm) * g)) / (z * Dp + a * Dm))
    (eNm : Nm = z / a * ((-Dm) * g + a * Dm * cphi)) (eNp : Np = (-Dp) * g - z * Dp * cphi) :
    z * Np - a * Nm = z * u := by
  subst eNp eNm ecphi
  field_simp
  ring

/-- With the potential gradient eliminated, the cation flux is the sum of a diffusion term with the salt diffusivity and the term tsym · u, proportional to the current. -/
theorem cation_flux_without_potential (Dp Dm z a u g Dsym cphi Np tsym : ℝ) (hDp : 0 < Dp) (hDm : 0 < Dm) (hz : 0 < z)
    (ha : 0 < a) (eDsym : Dsym = (z + a) * Dp * Dm / (z * Dp + a * Dm))
    (ecphi : cphi = (-(u + (Dp - Dm) * g)) / (z * Dp + a * Dm))
    (eNp : Np = (-Dp) * g - z * Dp * cphi) (etsym : tsym = z * Dp / (z * Dp + a * Dm)) :
    Np = (-Dsym) * g + tsym * u := by
  subst etsym eNp ecphi eDsym
  field_simp
  ring

/-- The salt diffusivity divided by one minus the cation transference number equals Dp (1 + z/a), which does not contain the anion diffusivity. -/
theorem salt_diffusivity_div_one_sub_transference (Dp Dm z a Dsym tsym : ℝ) (hDp : 0 < Dp) (hDm : 0 < Dm) (hz : 0 < z) (ha : 0 < a)
    (hne : 1 - tsym ≠ 0) (eDsym : Dsym = (z + a) * Dp * Dm / (z * Dp + a * Dm))
    (etsym : tsym = z * Dp / (z * Dp + a * Dm)) :
    Dsym / (1 - tsym) = Dp * (1 + z / a) := by
  subst etsym eDsym
  field_simp
  ring

/-- The salt diffusivity divided by the square of one minus the cation transference number equals Dp (1 + z/a) (1 + z Dp/(a Dm)). -/
theorem salt_diffusivity_div_one_sub_transference_sq (Dp Dm z a Dsym tsym : ℝ) (hDp : 0 < Dp) (hDm : 0 < Dm) (hz : 0 < z) (ha : 0 < a)
    (hne : (1 - tsym) ^ 2 ≠ 0) (eDsym : Dsym = (z + a) * Dp * Dm / (z * Dp + a * Dm))
    (etsym : tsym = z * Dp / (z * Dp + a * Dm)) :
    Dsym / (1 - tsym) ^ 2 = Dp * (1 + z / a) * (1 + z * Dp / (a * Dm)) := by
  subst etsym eDsym
  field_simp
  ring

/-- At the anode, the given Laplace-space profile of the concentration loss (initial minus current concentration) has the slope −q/(D² kap²), which is −q/(D s). -/
theorem transformed_concentration_loss_slope_at_anode (L D q kap : ℝ) (hL : 0 < L) (hD : 0 < D) (hq : 0 < q) (hkap : 0 < kap) :
    deriv (fun x ↦ q * sinh (kap * (L / 2 - x)) / (D ^ 2 * kap ^ 3 * cosh (kap * L / 2))) L = (-q) / (D ^ 2 * kap ^ 2) := by
  have hder : HasDerivAt (fun x ↦ q * sinh (kap * (L / 2 - x)) / (D ^ 2 * kap ^ 3 * cosh (kap * L / 2))) _ L :=
    ((((hasDerivAt_id' _).const_sub (L / 2)).const_mul kap).sinh.const_mul q).div_const (D ^ 2 * kap ^ 3 * cosh (kap * L / 2))
  rw [hder.deriv]
  simp only [Real.sinh_eq, Real.cosh_eq, Real.tanh_eq_sinh_div_cosh]
  field_simp
  ring

end SaltDiffusionAndCationDepletionBetween
